import Mathlib

/-!
# Inferring vapour properties from two flat vapour chambers: saturation curve and sensitivities to the readings

Two flat vapour chambers, a and b, differ only in gap and carry the same heat load Q. The vapour is a saturated ideal gas with constant latent heat; liquid volume is neglected. Each chamber's temperature difference is a common drop QR₀ (walls, wicks, phase change) plus a vapour-core drop proportional to gap⁻³.

Ts is absolute temperature, Tz the reference temperature, Ps the saturation pressure at Tz, hs the latent heat per unit mass, Rg the specific gas constant, psat and rhos the saturation pressure and vapour density at Ts. P1, P2 are saturation pressures at two fixed temperatures; hS = ln(P2/P1) is proportional to the inferred latent heat. Ha, Hb are the temperature differences between outer evaporator and condenser walls, Da, Db the gaps, and rS = (Da/Db)³. Chamber a's core drop is thS = (Hb−Ha)/(rS−1), so QR₀ = Ha−thS.
-/

open Real

namespace InferringVapourPropertiesFromTwoFlat

/-- The saturation curve psat = Ps·exp[(hs/Rg)(1/Tz − 1/Ts)] has the temperature derivative rhos·hs/Ts, where rhos = psat/(Rg·Ts) is the ideal-gas density. This is the Clapeyron equation for zero liquid volume. -/
theorem saturation_curve_satisfies_clapeyron (Ts Tz Ps hs Rg psat rhos : ℝ) (hTs : 0 < Ts) (hTz : 0 < Tz) (hPs : 0 < Ps)
    (hhs : 0 < hs) (hRg : 0 < Rg) (epsat : psat = Ps * exp (hs / Rg * (1 / Tz - 1 / Ts)))
    (erhos : rhos = psat / (Rg * Ts)) :
    deriv (fun Ts ↦ Ps * exp (hs / Rg * (1 / Tz - 1 / Ts))) Ts = rhos * hs / Ts := by
  subst erhos epsat
  have hder : HasDerivAt (fun Ts ↦ Ps * exp (hs / Rg * (1 / Tz - 1 / Ts))) _ Ts :=
    ((((hasDerivAt_const _ 1).fun_div (hasDerivAt_id' _) (by positivity)).const_sub (1 / Tz)).const_mul (hs / Rg)).exp.const_mul Ps
  rw [hder.deriv]
  ring

/-- The relative sensitivity of hS = ln(P2/P1) to the pressure reading P1 is (P1/hS)·∂hS/∂P1 = −1/ln(P2/P1). -/
theorem log_pressure_ratio_relative_sensitivity_to_first_pressure (P1 P2 hS : ℝ) (hP1 : 0 < P1) (hP2 : 0 < P2) (hne : hS ≠ 0) (hne1 : log (P2 / P1) ≠ 0)
    (ehS : hS = log (P2 / P1)) :
    P1 * deriv (fun P1 ↦ log (P2 / P1)) P1 / hS = (-1) / log (P2 / P1) := by
  subst ehS
  have hder : HasDerivAt (fun P1 ↦ log (P2 / P1)) _ P1 :=
    ((hasDerivAt_const _ P2).fun_div (hasDerivAt_id' _) (by positivity)).log (by positivity)
  rw [hder.deriv]
  field_simp
  ring

/-- The relative sensitivity of hS = ln(P2/P1) to the pressure reading P2 is (P2/hS)·∂hS/∂P2 = 1/ln(P2/P1). -/
theorem log_pressure_ratio_relative_sensitivity_to_second_pressure (P1 P2 hS : ℝ) (hP1 : 0 < P1) (hP2 : 0 < P2) (hne : hS ≠ 0) (hne1 : log (P2 / P1) ≠ 0)
    (ehS : hS = log (P2 / P1)) :
    P2 * deriv (fun P2 ↦ log (P2 / P1)) P2 / hS = 1 / log (P2 / P1) := by
  subst ehS
  have hder : HasDerivAt (fun P2 ↦ log (P2 / P1)) _ P2 :=
    ((hasDerivAt_id' _).div_const P1).log (by positivity)
  rw [hder.deriv]
  field_simp

/-- The derivative of the inferred series drop QR₀ = Ha − (Hb − Ha)/(rS − 1) with respect to the temperature difference Ha of chamber a is rS/(rS − 1). -/
theorem series_drop_sensitivity_to_temperature_difference_a (Ha Hb Da Db rS : ℝ) (hHa : 0 < Ha) (hHb : 0 < Hb) (hDa : 0 < Da) (hDb : 0 < Db)
    (hne : (Da / Db) ^ 3 - 1 ≠ 0) (hne1 : rS - 1 ≠ 0) (erS : rS = (Da / Db) ^ 3) :
    deriv (fun Ha ↦ Ha - (Hb - Ha) / ((Da / Db) ^ 3 - 1)) Ha = rS / (rS - 1) := by
  subst erS
  have hder : HasDerivAt (fun Ha ↦ Ha - (Hb - Ha) / ((Da / Db) ^ 3 - 1)) _ Ha :=
    (hasDerivAt_id' _).fun_sub (((hasDerivAt_id' _).const_sub Hb).div_const ((Da / Db) ^ 3 - 1))
  rw [hder.deriv]
  grind

/-- The derivative of the inferred series drop QR₀ with respect to the temperature difference Hb of chamber b is −1/(rS − 1). -/
theorem series_drop_sensitivity_to_temperature_difference_b (Ha Hb Da Db rS : ℝ) (hHa : 0 < Ha) (hHb : 0 < Hb) (hDa : 0 < Da) (hDb : 0 < Db)
    (hne : (Da / Db) ^ 3 - 1 ≠ 0) (hne1 : rS - 1 ≠ 0) (erS : rS = (Da / Db) ^ 3) :
    deriv (fun Hb ↦ Ha - (Hb - Ha) / ((Da / Db) ^ 3 - 1)) Hb = (-1) / (rS - 1) := by
  subst erS
  have hder : HasDerivAt (fun Hb ↦ Ha - (Hb - Ha) / ((Da / Db) ^ 3 - 1)) _ Hb :=
    (((hasDerivAt_id' _).sub_const Ha).div_const ((Da / Db) ^ 3 - 1)).const_sub Ha
  rw [hder.deriv]
  ring

/-- With Ha, Hb and Db fixed, the gap Da times the derivative of the inferred series drop QR₀ with respect to Da equals 3·rS·thS/(rS − 1). -/
theorem series_drop_sensitivity_to_relative_change_of_gap_a (Ha Hb Da Db rS thS : ℝ) (hHa : 0 < Ha) (hHb : 0 < Hb) (hDa : 0 < Da) (hDb : 0 < Db)
    (hne : rS - 1 ≠ 0) (hne1 : (Da / Db) ^ 3 - 1 ≠ 0) (erS : rS = (Da / Db) ^ 3)
    (ethS : thS = (Hb - Ha) / (rS - 1)) :
    Da * deriv (fun Da ↦ Ha - (Hb - Ha) / ((Da / Db) ^ 3 - 1)) Da = 3 * rS * thS / (rS - 1) := by
  subst ethS erS
  have hder : HasDerivAt (fun Da ↦ Ha - (Hb - Ha) / ((Da / Db) ^ 3 - 1)) _ Da :=
    ((hasDerivAt_const _ (Hb - Ha)).fun_div ((((hasDerivAt_id' _).div_const Db).fun_pow 3).sub_const 1) hne1).const_sub Ha
  rw [hder.deriv]
  grind

end InferringVapourPropertiesFromTwoFlat
